# The fully localized and around-mean-field double-counting potentials differ by $(U-J)(N_s/M-\tfrac12)$

## Subtracting the double-counting potential

In a DFT+DMFT calculation, a double-counting potential is subtracted from the energies of the correlated orbitals before the impurity problem is solved. The density functional already contains part of the Coulomb interaction in the correlated shell, and the impurity solver adds that interaction explicitly. Two common choices for the subtracted potential are the fully localized form and the around-mean-field form. Anyone who changes from one to the other, or compares results obtained with each, needs to know how far the correlated levels move.

Take a shell of $M\ge 1$ orbitals. Let $n_{s,m}$ be the occupation of orbital $m$ with spin $s$, let $N_s=\sum_m n_{s,m}$, and let $N=N_s+N_{-s}$, where $-s$ is the opposite spin. Let $U$ be the mean repulsion between opposite spins, and let $U-J$ be the mean repulsion, Coulomb minus exchange, between equal spins in different orbitals. Both potentials are taken here in their spin-resolved form, which depends on $N_s$ and $N_{-s}$ separately. At the same occupations, the fully localized potential is larger by

$$\Delta_s=(U-J)\left(\frac{N_s}{M}-\frac12\right).$$

Since the potential is subtracted, the fully localized choice places the correlated levels of spin $s$ lower by $\Delta_s$. For $U>J$ the offset $\Delta_s$ runs from $-(U-J)/2$ in an empty spin channel to $+(U-J)/2$ in a full one. In a self-consistent calculation the occupations then respond, so the final levels need not differ by this amount.

## The two potentials and the condition on the interaction

Let the interaction be uniform, with the value $U$ between opposite spins and $U-J$ between equal spins in different orbitals. An electron in orbital $m$ with spin $s$ then feels the static mean-field potential

$$v_m=U N_{-s}+(U-J)(N_s-n_{s,m}).$$

The subtraction of $n_{s,m}$ removes the interaction of the electron with itself. The theorem `uniform_double_counting_offset` says that if $V$ is the average of $v_m$ over the orbitals, then

$$V=U N_{-s}+(U-J)N_s\left(1-\frac1M\right),$$

$$U\left(N-\tfrac12\right)-J\left(N_s-\tfrac12\right)-V=\Delta_s.$$

The first equation gives the around-mean-field potential $V$; in the second, the terms before $-V$ are the fully localized potential. The Lean objects correspond to the physics as follows.

- The orbitals form a finite type `ι`, and $M$ is `Fintype.card ι`. Spin is a `Bool`, with `!s` for $-s$.
- The occupation `n s m` is any real number; the bounds $0\le n_{s,m}\le1$ are not needed.
- `spinTotal n s` is $N_s$. In the functions of plain numbers, `x` stands for $N_s$ and `y` for $N_{-s}$.
- `IsOrbitalAverage v V` says $\sum_m v_m=MV$, which for $M\ge1$ is $V=\frac1M\sum_m v_m$. If there were no orbitals, every $V$ would satisfy it, hence the hypothesis `[Nonempty ι]`.

The result also holds for interactions that vary between orbitals. Let $u_{mk}$ act between opposite spins and $w_{mk}$, Coulomb minus exchange, between equal spins. The condition `HasMeanCoulomb` requires, for every $k$,

$$\sum_m u_{mk}=MU,\qquad \sum_m w_{mk}=(M-1)(U-J).$$

Physically, an electron contributes the same total repulsion to the shell whichever orbital it occupies. A shell in which one orbital is much more compact than the others can violate this. For $M=1$ the second condition only says that $w$ vanishes, and it leaves $J$ undetermined.

The model is static and contains density-density terms only, without spin-flip or pair-hopping processes. The step from it to a material is the assumption that one of these two potentials represents the interaction already present in the density functional; no hypothesis here supplies that.

## Averaging over the orbitals

For the uniform interaction, sum $v_m$ over $m$:

$$\sum_m v_m=MUN_{-s}+(U-J)(MN_s-N_s).$$

Division by $M$ gives $V$. For the general interaction, exchange the two sums and use the condition on the matrices:

$$\sum_m\sum_k\left(u_{mk}n_{-s,k}+w_{mk}n_{s,k}\right)
=\sum_k\Big(\sum_m u_{mk}\Big)n_{-s,k}+\sum_k\Big(\sum_m w_{mk}\Big)n_{s,k}$$

$$=MUN_{-s}+(M-1)(U-J)N_s.$$

This is again $MV$. To find the offset, write the fully localized potential as

$$U\left(N_s+N_{-s}-\tfrac12\right)-J\left(N_s-\tfrac12\right)=UN_{-s}+(U-J)\left(N_s-\tfrac12\right).$$

On subtracting $V$, the terms $UN_{-s}$ cancel and

$$(U-J)\left[N_s-\tfrac12-N_s+\frac{N_s}{M}\right]=\Delta_s.$$

If $J<U$, the sign of $\Delta_s$ is that of $N_s/M-\tfrac12$. The fully localized potential is therefore the larger one exactly when $N_s>M/2$, that is, when the spin channel is more than half filled.

## Mean parameters of the Kanamori interaction

The density-density part of the rotationally invariant Kanamori interaction has the value $U_0$ for opposite spins in one orbital, $U_0-2J_0$ for opposite spins in different orbitals, and $U_0-3J_0$ for equal spins in different orbitals. The subscript distinguishes these parameters, often called simply $U$ and $J$, from the means used above. The opposite-spin mean is

$$U=\frac{U_0+(M-1)(U_0-2J_0)}{M}=U_0-2J_0\left(1-\frac1M\right).$$

For $M\ge2$ the equal-spin condition requires $U-J=U_0-3J_0$, so

$$J=U-U_0+3J_0=J_0\left(1+\frac2M\right).$$

For $M=1$ this value of $J$ is one admissible choice among many. These averaged values, and not $U_0$ and $J_0$, belong in the offset formula.

## Energies behind the potentials

The two double-counting energies are

$$E_{\mathrm{FLL}}=\frac U2N(N-1)-\frac J2\sum_{\sigma}N_\sigma(N_\sigma-1),$$

$$E_{\mathrm{AMF}}=UN_sN_{-s}+\frac{U-J}{2}\left(1-\frac1M\right)\left(N_s^2+N_{-s}^2\right),$$

where $\sigma$ runs over both spins. Differentiating with respect to $N_s$ at fixed $N_{-s}$ gives

$$\frac{\partial E_{\mathrm{FLL}}}{\partial N_s}=U\left(N-\tfrac12\right)-J\left(N_s-\tfrac12\right),$$

$$\frac{\partial E_{\mathrm{AMF}}}{\partial N_s}=UN_{-s}+(U-J)\left(1-\frac1M\right)N_s.$$

These are the two potentials compared above.

## The Lean file

```lean
import Mathlib

open Finset

namespace DoubleCountingOffset

noncomputable section

variable {ι : Type*} [Fintype ι]

/-- Total occupation `N_s` of the spin channel `s`. -/
def spinTotal (n : Bool → ι → ℝ) (s : Bool) : ℝ := ∑ m, n s m

/-- Static mean-field potential on orbital `m` with spin `s`, for the opposite-spin
interaction `u` and the same-spin interaction (Coulomb minus exchange) `w`. -/
def orbitalPotential (u w : ι → ι → ℝ) (n : Bool → ι → ℝ) (s : Bool) (m : ι) : ℝ :=
  ∑ k, u m k * n (!s) k + ∑ k, w m k * n s k

/-- `V` is the average of the orbital potentials `v`: they sum to the number of orbitals
times `V`. The domain is a shell with at least one orbital. -/
def IsOrbitalAverage (v : ι → ℝ) (V : ℝ) : Prop :=
  ∑ m, v m = (Fintype.card ι : ℝ) * V

/-- An electron contributes the same total interaction to the shell whichever orbital `k` it
occupies: `M U` summed over the orbitals `m` of opposite spin, and `(M - 1) (U - J)` summed over
those of equal spin. -/
def HasMeanCoulomb (u w : ι → ι → ℝ) (U J : ℝ) : Prop :=
  (∀ k, ∑ m, u m k = (Fintype.card ι : ℝ) * U) ∧
  (∀ k, ∑ m, w m k = ((Fintype.card ι : ℝ) - 1) * (U - J))

/-- Interaction matrix with the value `a` within an orbital and `b` between orbitals. -/
def diagOff [DecidableEq ι] (a b : ℝ) (m k : ι) : ℝ := if m = k then a else b

/-- Around-mean-field potential for `M` orbitals, `M ≠ 0`, with occupation `x` of the same
spin and `y` of the opposite spin. -/
def amfPotential (U J M x y : ℝ) : ℝ := U * y + (U - J) * x * (1 - 1 / M)

/-- Fully localized potential with occupation `x` of the same spin and `y` of the opposite
spin. -/
def fllPotential (U J x y : ℝ) : ℝ := U * (x + y - 1 / 2) - J * (x - 1 / 2)

/-- Around-mean-field double-counting energy for `M` orbitals, `M ≠ 0`, with spin
occupations `x` and `y`. -/
def amfEnergy (U J M x y : ℝ) : ℝ :=
  U * x * y + (U - J) / 2 * (1 - 1 / M) * (x ^ 2 + y ^ 2)

/-- Fully localized double-counting energy with spin occupations `x` and `y`. -/
def fllEnergy (U J x y : ℝ) : ℝ :=
  U * (x + y) * (x + y - 1) / 2 - J / 2 * (x * (x - 1) + y * (y - 1))

/-- An orbital interacts with the whole shell through one intra-orbital term `a` and
`M - 1` inter-orbital terms `b`. -/
theorem sum_diagOff [DecidableEq ι] (a b : ℝ) (k : ι) :
    ∑ m, diagOff a b m k = a + ((Fintype.card ι : ℝ) - 1) * b := by
  have h : ∀ m : ι, diagOff a b m k = b + (if m = k then a - b else 0) := by
    intro m
    unfold diagOff
    split_ifs <;> ring
  rw [Finset.sum_congr rfl (fun m _ => h m)]
  simp only [Finset.sum_add_distrib, Finset.sum_const, Finset.card_univ, nsmul_eq_mul,
    Finset.sum_ite_eq', Finset.mem_univ, if_true]
  ring

/-- For a uniform interaction, `U` between opposite spins and `U - J` between different orbitals of
equal spin, the potential is `U N_(-s) + (U - J) (N_s - n_(s,m))`. -/
theorem orbitalPotential_uniform [DecidableEq ι] (U J : ℝ) (n : Bool → ι → ℝ)
    (s : Bool) (m : ι) :
    orbitalPotential (diagOff U U) (diagOff 0 (U - J)) n s m
      = U * spinTotal n (!s) + (U - J) * (spinTotal n s - n s m) := by
  -- the excluded self-interaction is a single term of the sum
  have h : ∀ k, diagOff 0 (U - J) m k * n s k
      = (U - J) * n s k - (if m = k then (U - J) * n s k else 0) := by
    intro k
    unfold diagOff
    split_ifs <;> ring
  have h' : ∀ k, diagOff U U m k * n (!s) k = U * n (!s) k := by
    intro k
    unfold diagOff
    rw [ite_self]
  unfold orbitalPotential spinTotal
  rw [Finset.sum_congr rfl (fun k _ => h k), Finset.sum_congr rfl (fun k _ => h' k)]
  simp only [Finset.sum_sub_distrib, Finset.sum_ite_eq, Finset.mem_univ, if_true,
    ← Finset.mul_sum]
  ring

/-- In a shell with at least one orbital, and with the same mean interaction for every
orbital, the average potential is `U N_(-s) + (U - J) N_s (1 - 1/M)` and no other value. -/
theorem isOrbitalAverage_iff [Nonempty ι] {u w : ι → ι → ℝ} {U J : ℝ}
    (h : HasMeanCoulomb u w U J) (n : Bool → ι → ℝ) (s : Bool) (V : ℝ) :
    IsOrbitalAverage (orbitalPotential u w n s) V ↔
      V = amfPotential U J (Fintype.card ι) (spinTotal n s) (spinTotal n (!s)) := by
  have hM : (Fintype.card ι : ℝ) ≠ 0 := Nat.cast_ne_zero.mpr Fintype.card_ne_zero
  -- exchange the two orbital sums, then use the column sums
  have key : ∀ (a : ι → ι → ℝ) (c : ℝ) (x : ι → ℝ), (∀ k, ∑ m, a m k = c) →
      ∑ m, ∑ k, a m k * x k = c * ∑ k, x k := by
    intro a c x ha
    rw [Finset.sum_comm, Finset.mul_sum]
    exact Finset.sum_congr rfl (fun k _ => by rw [← Finset.sum_mul, ha k])
  have total : ∑ m, orbitalPotential u w n s m = (Fintype.card ι : ℝ) *
      amfPotential U J (Fintype.card ι) (spinTotal n s) (spinTotal n (!s)) := by
    have hi := mul_one_div_cancel hM
    simp only [orbitalPotential, Finset.sum_add_distrib, amfPotential, spinTotal]
    rw [key u _ (n (!s)) h.1, key w _ (n s) h.2]
    linear_combination ((U - J) * ∑ k, n s k) * hi
  unfold IsOrbitalAverage
  rw [total]
  exact ⟨fun e => (mul_left_cancel₀ hM e).symm, fun e => by rw [e]⟩

/-- In a shell with at least one orbital, and with the same mean interaction for every
orbital, the fully localized potential exceeds the average potential by
`(U - J) (N_s / M - 1/2)`. -/
theorem fll_sub_average [Nonempty ι] {u w : ι → ι → ℝ} {U J : ℝ}
    (h : HasMeanCoulomb u w U J) (n : Bool → ι → ℝ) (s : Bool) {V : ℝ}
    (hV : IsOrbitalAverage (orbitalPotential u w n s) V) :
    fllPotential U J (spinTotal n s) (spinTotal n (!s)) - V
      = (U - J) * (spinTotal n s / Fintype.card ι - 1 / 2) := by
  rw [(isOrbitalAverage_iff h n s V).1 hV]
  unfold fllPotential amfPotential
  ring

/-- For at least one orbital, the average `V` of `U N_(-s) + (U - J) (N_s - n_(s,m))` is
`U N_(-s) + (U - J) N_s (1 - 1/M)`, and the fully localized potential minus `V` is
`(U - J) (N_s / M - 1/2)`. -/
theorem uniform_double_counting_offset [Nonempty ι] (U J : ℝ) (n : Bool → ι → ℝ)
    (s : Bool) {V : ℝ}
    (hV : IsOrbitalAverage
      (fun m => U * spinTotal n (!s) + (U - J) * (spinTotal n s - n s m)) V) :
    V = U * spinTotal n (!s) + (U - J) * spinTotal n s * (1 - 1 / Fintype.card ι) ∧
    fllPotential U J (spinTotal n s) (spinTotal n (!s)) - V
      = (U - J) * (spinTotal n s / Fintype.card ι - 1 / 2) := by
  classical
  have h : HasMeanCoulomb (diagOff U U : ι → ι → ℝ) (diagOff 0 (U - J)) U J :=
    ⟨fun k => by rw [sum_diagOff]; ring, fun k => by rw [sum_diagOff]; ring⟩
  rw [← funext (orbitalPotential_uniform U J n s)] at hV
  exact ⟨(isOrbitalAverage_iff h n s V).1 hV, fll_sub_average h n s hV⟩

/-- The Kanamori density-density interaction `U₀`, `U₀ - 2 J₀`, `U₀ - 3 J₀` on at least one
orbital has the same mean for every orbital, with `U = U₀ - 2 J₀ (1 - 1/M)` and
`J = J₀ (1 + 2/M)`. -/
theorem kanamori_witness [DecidableEq ι] [Nonempty ι] (U₀ J₀ : ℝ) :
    HasMeanCoulomb (diagOff U₀ (U₀ - 2 * J₀) : ι → ι → ℝ) (diagOff 0 (U₀ - 3 * J₀))
      (U₀ - 2 * J₀ * (1 - 1 / Fintype.card ι)) (J₀ * (1 + 2 / Fintype.card ι)) := by
  have hM : (Fintype.card ι : ℝ) ≠ 0 := Nat.cast_ne_zero.mpr Fintype.card_ne_zero
  have hi := mul_one_div_cancel hM
  refine ⟨fun k => ?_, fun k => ?_⟩
  · rw [sum_diagOff]
    linear_combination (-2 * J₀) * hi
  · rw [sum_diagOff]
    ring

/-- For `J < U` and `M > 0`, the fully localized potential lies above the around-mean-field
one exactly when the spin channel is more than half filled. -/
theorem amf_lt_fll_iff {U J M : ℝ} (hJ : J < U) (hM : 0 < M) (x y : ℝ) :
    amfPotential U J M x y < fllPotential U J x y ↔ M / 2 < x := by
  have e : fllPotential U J x y - amfPotential U J M x y = (U - J) * (x / M - 1 / 2) := by
    unfold fllPotential amfPotential
    ring
  rw [← sub_pos, e, mul_pos_iff_of_pos_left (sub_pos.mpr hJ), sub_pos, lt_div_iff₀ hM]
  constructor <;> intro h <;> linarith

/-- Each of the two potentials is the derivative of its double-counting energy with respect
to the occupation of its own spin channel. -/
theorem hasDerivAt_energies (U J M x y : ℝ) :
    HasDerivAt (fun t => fllEnergy U J t y) (fllPotential U J x y) x ∧
    HasDerivAt (fun t => amfEnergy U J M t y) (amfPotential U J M x y) x := by
  -- both energies are quadratic in the occupation
  have quad : ∀ a b c : ℝ,
      HasDerivAt (fun t : ℝ => a * (t * t) + b * t + c) (2 * a * x + b) x := by
    intro a b c
    have hx := hasDerivAt_id' x
    exact (((hx.fun_mul hx).const_mul a).fun_add (hx.const_mul b)
      |>.add_const c).congr_deriv (by ring)
  constructor
  · have e : (fun t => fllEnergy U J t y) = fun t => (U - J) / 2 * (t * t)
        + (U * y - U / 2 + J / 2) * t + (U - J) / 2 * (y * y - y) := by
      funext t
      unfold fllEnergy
      ring
    rw [e]
    exact (quad _ _ _).congr_deriv (by unfold fllPotential; ring)
  · have e : (fun t => amfEnergy U J M t y) = fun t => (U - J) / 2 * (1 - 1 / M) * (t * t)
        + U * y * t + (U - J) / 2 * (1 - 1 / M) * (y * y) := by
      funext t
      unfold amfEnergy
      ring
    rw [e]
    exact (quad _ _ _).congr_deriv (by unfold amfPotential; ring)

end

end DoubleCountingOffset
```

```lean
#print axioms DoubleCountingOffset.uniform_double_counting_offset
#print axioms DoubleCountingOffset.amf_lt_fll_iff
#print axioms DoubleCountingOffset.hasDerivAt_energies
```

```
'DoubleCountingOffset.uniform_double_counting_offset' depends on axioms: [propext, Classical.choice, Quot.sound]
'DoubleCountingOffset.amf_lt_fll_iff' depends on axioms: [propext, Classical.choice, Quot.sound]
'DoubleCountingOffset.hasDerivAt_energies' depends on axioms: [propext, Classical.choice, Quot.sound]
```

## From matrix sums to the offset

`sum_diagOff` computes the column sum of a matrix with $a$ on the diagonal and $b$ elsewhere. It writes each entry as $b$ plus a correction $a-b$ that is present only for $m=k$, so the sum is $Mb+(a-b)=a+(M-1)b$.

`orbitalPotential_uniform` recovers $v_m$ from the matrices. The equal-spin matrix has a zero diagonal, and the proof treats it as a full sum minus the single term $k=m$. This produces $N_s-n_{s,m}$.

The averaging is done in `isOrbitalAverage_iff`. Its internal statement `key` exchanges the orbital sums with `Finset.sum_comm` and inserts the constant column sum. The statement `total` applies this to both matrices, and `linear_combination` finishes the algebra with $M\cdot(1/M)=1$. Cancelling the nonzero factor $M$ shows that an average $V$ must have the stated value; substitution gives the converse.

`fll_sub_average` inserts this value of $V$, and `ring` carries out the subtraction. `uniform_double_counting_offset` then checks with `sum_diagOff` that the uniform matrices satisfy `HasMeanCoulomb`, rewrites the explicit potential in matrix form, and applies the two general results.

`kanamori_witness` verifies the averaged parameters from the same column sums. In `amf_lt_fll_iff` the difference of the potentials is first written as a product; the factor $U-J$ is positive, so only the sign of the other factor matters. Here `M` is any positive real number.

For `hasDerivAt_energies`, the internal statement `quad` gives the derivative of $at^2+bt+c$ at $x$ as $2ax+b$. Each energy is rearranged into this form as a function of its own spin occupation, and `ring` identifies the derivative with the corresponding potential.
